import Mathlib

/-!
# Displacement field in a zinc grain between triangular oxide wedges

A zinc grain lies between two parallel grain boundaries a distance d apart, in a film of thickness H. Triangular ZnO wedges, with their tips at the base, compress it. The metal is linearly elastic with its hexagonal axis along z, and the strain along y is zero.

x is the lateral position measured from the middle of the grain, and z is the height above the base; both are taken positive. The displacement is −kk·x·z along x and kk·(x² + (a13/a33)·z²)/2 along z. Here kk = (R − 1)·w₀/(H·d), where w₀ is the metal width converted at the wedge mouth and R is the oxide volume formed per volume of metal consumed. a11, a13 and a33 are the elastic constants C₁₁, C₁₃ and C₃₃ of zinc.
-/

open Real

namespace DisplacementFieldInAZincGrain

/-- The shear strain in the xz plane, ∂u_x/∂z + ∂u_z/∂x, is zero for this displacement field. -/
theorem shear_strain_xz_eq_zero (a13 a33 x z kk : ℝ) (ha13 : 0 < a13) (ha33 : 0 < a33) (hx : 0 < x) (hz : 0 < z)
    (hkk : 0 < kk) :
    deriv (fun z ↦ (-kk) * x * z) z + deriv (fun x ↦ kk * (x ^ 2 + a13 / a33 * z ^ 2) / 2) x = 0 := by
  have hder1 : HasDerivAt (fun z ↦ (-kk) * x * z) _ z :=
    (hasDerivAt_id' _).const_mul ((-kk) * x)
  have hder2 : HasDerivAt (fun x ↦ kk * (x ^ 2 + a13 / a33 * z ^ 2) / 2) _ x :=
    ((((hasDerivAt_id' _).fun_pow 2).add_const (a13 / a33 * z ^ 2)).const_mul kk).div_const 2
  rw [hder1.deriv, hder2.deriv]
  ring

/-- The vertical normal stress, C₁₃ ∂u_x/∂x + C₃₃ ∂u_z/∂z, is zero for this displacement field. -/
theorem vertical_stress_eq_zero (a13 a33 x z kk : ℝ) (ha13 : 0 < a13) (ha33 : 0 < a33) (hx : 0 < x) (hz : 0 < z)
    (hkk : 0 < kk) :
    a13 * deriv (fun x ↦ (-kk) * x * z) x + a33 * deriv (fun z ↦ kk * (x ^ 2 + a13 / a33 * z ^ 2) / 2) z = 0 := by
  have hder1 : HasDerivAt (fun x ↦ (-kk) * x * z) _ x :=
    ((hasDerivAt_id' _).const_mul (-kk)).mul_const z
  have hder2 : HasDerivAt (fun z ↦ kk * (x ^ 2 + a13 / a33 * z ^ 2) / 2) _ z :=
    (((((hasDerivAt_id' _).fun_pow 2).const_mul (a13 / a33)).const_add (x ^ 2)).const_mul kk).div_const 2
  rw [hder1.deriv, hder2.deriv]
  field_simp
  ring

/-- The lateral normal stress, C₁₁ ∂u_x/∂x + C₁₃ ∂u_z/∂z, equals −(C₁₁ − C₁₃²/C₃₃) times kk times the height z. -/
theorem lateral_stress_eq_neg_modulus_mul_height (a11 a13 a33 x z kk : ℝ) (ha11 : 0 < a11) (ha13 : 0 < a13) (ha33 : 0 < a33) (hx : 0 < x)
    (hz : 0 < z) (hkk : 0 < kk) :
    a11 * deriv (fun x ↦ (-kk) * x * z) x + a13 * deriv (fun z ↦ kk * (x ^ 2 + a13 / a33 * z ^ 2) / 2) z = (-(a11 - a13 ^ 2 / a33)) * kk * z := by
  have hder1 : HasDerivAt (fun x ↦ (-kk) * x * z) _ x :=
    ((hasDerivAt_id' _).const_mul (-kk)).mul_const z
  have hder2 : HasDerivAt (fun z ↦ kk * (x ^ 2 + a13 / a33 * z ^ 2) / 2) _ z :=
    (((((hasDerivAt_id' _).fun_pow 2).const_mul (a13 / a33)).const_add (x ^ 2)).const_mul kk).div_const 2
  rw [hder1.deriv, hder2.deriv]
  ring

end DisplacementFieldInAZincGrain
